import Mathlib

/-!
# Effective rotational g factor of R and P lines as a linear function of the line number

A linear molecule absorbs circularly polarised light in a Σ–Σ vibrational band, in a magnetic field B along the beam. The symbols gu and gl are the rotational g factors of the upper and lower vibrational states. J is the lower level's rotational quantum number, treated here as a positive real number. The Zeeman energy is linear in B, the M sublevels are equally populated, and transition moments are field independent.

The intensity-weighted centre of a line's ΔM = ±1 components lies at ν₀ ∓ g_eff·μ_N·B/h, where ν₀ is the zero-field frequency and μ_N the nuclear magneton. Averaging over the components gives g_eff = (gu·(J + 2) − gl·J)/2 for R(J) and g_eff = (gl·(J + 1) − gu·(J − 1))/2 for P(J). The theorems take these expressions as given and rewrite them using the line number m, which is J + 1 in R(J) and −J in P(J).
-/

open Real

namespace EffectiveRotationalGFactorOfR

/-- For J > 0, the expression for the effective g factor of R(J) equals gl + (m + 1)·(gu − gl)/2 with line number m = J + 1. -/
theorem r_branch_effective_g_linear_in_line_number (J gu gl : ℝ) (hJ : 0 < J) :
    (gu * (J + 2) - gl * J) / 2 = gl + (J + 1 + 1) * (gu - gl) / 2 := by
  ring

/-- For J > 0, the expression for the effective g factor of P(J) equals gl + (m + 1)·(gu − gl)/2 with line number m = −J. -/
theorem p_branch_effective_g_linear_in_line_number (J gu gl : ℝ) (hJ : 0 < J) :
    (gl * (J + 1) - gu * (J - 1)) / 2 = gl + ((-J) + 1) * (gu - gl) / 2 := by
  ring

end EffectiveRotationalGFactorOfR
